import Mathlib

/-!
# Density of states of the triangular lattice: two algebraic identities

Electrons move on a triangular lattice with one orthonormal orbital per site, zero on-site energy and nearest-neighbour hopping matrix element −t, where t > 0. For band energy E, x = √(3 − E/t). With the Bloch phases α₁ and α₂ along two neighbour vectors at 120° to each other, x² = |1 + e^{iα₁} + e^{−iα₂}|², and v = |e^{iα₁} + e^{−iα₂}|² is the squared magnitude of the last two terms alone. For uniformly distributed phases, the density of x² at fixed v is 1/(π√R), with R = 4v − (x² − 1 − v)². Averaging over v gives the density of states per site and spin, K(√(Z₁/Z₀))/(π²t√Z₀), where K is the complete elliptic integral of the first kind as a function of its modulus. Z₀ is the larger and Z₁ the smaller of Aa = (1 + x)³(3 − x)/4 and 4x.
-/

open Real

namespace DensityOfStatesOfTheTriangular

/-- For positive x and v, the radicand 4v − (x² − 1 − v)² in the density of x² at fixed v is the product of v − (x − 1)² and (x + 1)² − v. -/
theorem radicand_factorization (x v : ℝ) (hx : 0 < x) (hv : 0 < v) :
    4 * v - (x ^ 2 - 1 - v) ^ 2 = (v - (x - 1) ^ 2) * ((x + 1) ^ 2 - v) := by
  ring

/-- For positive x, the difference Aa − 4x of the two quantities that enter the density of states equals (1 − x)³(3 + x)/4. -/
theorem elliptic_coefficient_difference (x Aa : ℝ) (hx : 0 < x) (eAa : Aa = (1 + x) ^ 3 * (3 - x) / 4) :
    Aa - 4 * x = (1 - x) ^ 3 * (3 + x) / 4 := by
  subst eAa
  ring

end DensityOfStatesOfTheTriangular
